import Mathlib

/-!
# How the ballistic gate capacitance divides between source and drain

One two-dimensional subband at the top of a ballistic barrier is filled from source and drain at temperature T. Only the gate couples geometrically to this point, whose potential ψ obeys the charge balance C(V_G − ψ) = q(n_S + n_D), with source-fed and drain-fed electron densities n_S, n_D. Per unit area, k1 is the geometric gate capacitance C, k2 is C_s = q²D·f_S/2 and k3 is C_d = q²D·f_D/2. Here q is the elementary charge, D the constant density of states, and f_S, f_D are the contacts' Fermi functions at the subband edge. pG, pS, pD are small changes of the gate, source and drain voltages V_G, V_S, V_D, with k2, k3 fixed at the operating point. x is η_S = q(ψ − V_S)/k_BT, so n_S = (Dk_BT/2)·ln(1 + exp x). y is the reduced bias q(V_D − V_S)/k_BT, and w is exp(η_S).
-/

open Real

namespace HowTheBallisticGateCapacitanceDivides

/-- The derivative of the reduced electron density ln(1 + exp x) with respect to x is 1/(1 + exp(−x)), the Fermi occupation at the subband edge. -/
theorem deriv_reduced_density_eq_edge_occupation (x : ℝ) :
    deriv (fun x ↦ log (1 + exp x)) x = 1 / (1 + exp (-x)) := by
  have hder : HasDerivAt (fun x ↦ log (1 + exp x)) _ x :=
    ((hasDerivAt_id' _).exp.const_add 1).log (by positivity)
  rw [hder.deriv]
  simp only [Real.exp_add, Real.exp_sub, Real.exp_neg]
  field_simp
  ring

/-- The potential change dψ = (C dV_G + C_s dV_S + C_d dV_D)/(C + C_s + C_d) satisfies the linearized charge balance C(dV_G − dψ) = C_s(dψ − dV_S) + C_d(dψ − dV_D). -/
theorem potential_change_solves_linearized_charge_balance (k1 k2 k3 pG pS pD : ℝ) (hk1 : 0 < k1) (hk2 : 0 < k2) (hk3 : 0 < k3) :
    k1 * (pG - (k1 * pG + k2 * pS + k3 * pD) / (k1 + k2 + k3)) = k2 * ((k1 * pG + k2 * pS + k3 * pD) / (k1 + k2 + k3) - pS) + k3 * ((k1 * pG + k2 * pS + k3 * pD) / (k1 + k2 + k3) - pD) := by
  field_simp
  ring

/-- Minus the derivative of the linearized gate charge C(dV_G − dψ) with respect to the source voltage change, at fixed gate and drain voltages, is C_gs = C·C_s/(C + C_s + C_d). -/
theorem gate_source_capacitance_of_linearized_charge (k1 k2 k3 pG pS pD : ℝ) (hk1 : 0 < k1) (hk2 : 0 < k2) (hk3 : 0 < k3) :
    -deriv (fun pS ↦ k1 * (pG - (k1 * pG + k2 * pS + k3 * pD) / (k1 + k2 + k3))) pS = k1 * k2 / (k1 + k2 + k3) := by
  have hder : HasDerivAt (fun pS ↦ k1 * (pG - (k1 * pG + k2 * pS + k3 * pD) / (k1 + k2 + k3))) _ pS :=
    ((((((hasDerivAt_id' _).const_mul k2).const_add (k1 * pG)).add_const (k3 * pD)).div_const (k1 + k2 + k3)).const_sub pG).const_mul k1
  rw [hder.deriv]
  ring

/-- Minus the derivative of the linearized gate charge C(dV_G − dψ) with respect to the drain voltage change, at fixed gate and source voltages, is C_gd = C·C_d/(C + C_s + C_d). -/
theorem gate_drain_capacitance_of_linearized_charge (k1 k2 k3 pG pS pD : ℝ) (hk1 : 0 < k1) (hk2 : 0 < k2) (hk3 : 0 < k3) :
    -deriv (fun pD ↦ k1 * (pG - (k1 * pG + k2 * pS + k3 * pD) / (k1 + k2 + k3))) pD = k1 * k3 / (k1 + k2 + k3) := by
  have hder : HasDerivAt (fun pD ↦ k1 * (pG - (k1 * pG + k2 * pS + k3 * pD) / (k1 + k2 + k3))) _ pD :=
    (((((hasDerivAt_id' _).const_mul k3).const_add (k1 * pG + k2 * pS)).div_const (k1 + k2 + k3)).const_sub pG).const_mul k1
  rw [hder.deriv]
  ring

/-- For positive reduced bias y, the ratio of edge occupations f_D/f_S = (1 + exp(−x))/(1 + exp(y − x)) equals (exp x + 1)/(exp x + exp y). -/
theorem edge_occupation_ratio_in_exponential_form (x y : ℝ) (hy : 0 < y) :
    (1 + exp (-x)) / (1 + exp (y - x)) = (exp x + 1) / (exp x + exp y) := by
  simp only [Real.exp_add, Real.exp_sub, Real.exp_neg]
  field_simp

/-- For w > 0 and fixed positive reduced bias y, the derivative of the occupation ratio f_D/f_S = (w + 1)/(w + exp y) with respect to w is (exp y − 1)/(w + exp y)². -/
theorem deriv_edge_occupation_ratio (w y : ℝ) (hw : 0 < w) (hy : 0 < y) :
    deriv (fun w ↦ (w + 1) / (w + exp y)) w = (exp y - 1) / (w + exp y) ^ 2 := by
  have hder : HasDerivAt (fun w ↦ (w + 1) / (w + exp y)) _ w :=
    ((hasDerivAt_id' _).add_const 1).fun_div ((hasDerivAt_id' _).add_const (exp y)) (by positivity)
  rw [hder.deriv]
  ring

end HowTheBallisticGateCapacitanceDivides
